import Mathlib

/-!
# Step response of an RC line driven through a source resistance

A uniform line of total resistance R and capacitance C, without inductance or leakage, initially uncharged and open at its far end, is driven by a voltage step through a resistance Rs; ep = Rs/R. Position divided by line length is xi, with the driver at xi = 0. With t the time, p the Laplace variable of t/(RC), and q = √p (here real and positive), the transformed voltage is proportional to cosh(q(1 − xi)). The far-end response per unit step has the transform 1/(pD), where D = cosh q + ep·q·sinh q. The first term of its image expansion is 2∫₀^∞ exp(−y)·erfc((1 + ep·y)z) dy, with y a dimensionless integration variable and z = √(RC/(4t)). At p = −x², where x is a dimensionless wavenumber, D becomes cos x − ep·x·sin x.
-/

open Real

namespace StepResponseOfAnRcLine

/-- For the voltage profile v = cosh(q(1 − xi)), the expression v − ep·dv/dxi of the driver's boundary condition, taken at xi = 0, equals the denominator D = cosh q + ep·q·sinh q. -/
theorem driver_boundary_expression_eq_denominator (q ep : ℝ) (hq : 0 < q) (hep : 0 < ep) :
    cosh (q * (1 - 0)) - ep * deriv (fun xi ↦ cosh (q * (1 - xi))) 0 = cosh q + ep * q * sinh q := by
  have hder : HasDerivAt (fun xi ↦ cosh (q * (1 - xi))) _ 0 :=
    (((hasDerivAt_id' _).const_sub 1).const_mul q).cosh
  rw [hder.deriv]
  ring

/-- The denominator cosh((1 + ep)q) of an ideally driven line lengthened by the fraction ep has the derivative q·sinh q with respect to ep at ep = 0, which is the coefficient of ep in D. -/
theorem lengthened_line_denominator_first_order_coefficient (q : ℝ) (hq : 0 < q) :
    deriv (fun ep ↦ cosh ((1 + ep) * q)) 0 = q * sinh q := by
  have hder : HasDerivAt (fun ep ↦ cosh ((1 + ep) * q)) _ 0 :=
    (((hasDerivAt_id' _).const_add 1).mul_const q).cosh
  rw [hder.deriv]
  ring

/-- The squared erfc argument in the first image, (1 + ep·y)²z², exceeds its ideal-source value z² by κ·y + κ·ep·y²/2, where κ = 2·ep·z². -/
theorem first_image_exponent_difference (ep y z : ℝ) (hep : 0 < ep) (hy : 0 < y) (hz : 0 < z) :
    z ^ 2 * ((1 + ep * y) ^ 2 - 1) = 2 * ep * z ^ 2 * y + 2 * ep * z ^ 2 * ep * y ^ 2 / 2 := by
  ring

/-- For the denominator written as D = cos x − ep·x·sin x with x > 0, the quantity (x/2)·dD/dx equals −x·((1 + ep)·sin x + ep·x·cos x)/2. -/
theorem denominator_derivative_in_wavenumber (ep x : ℝ) (hep : 0 < ep) (hx : 0 < x) :
    x * deriv (fun x ↦ cos x - ep * x * sin x) x / 2 = (-x) * ((1 + ep) * sin x + ep * x * cos x) / 2 := by
  have hder : HasDerivAt (fun x ↦ cos x - ep * x * sin x) _ x :=
    (hasDerivAt_id' _).cos.fun_sub (((hasDerivAt_id' _).const_mul ep).fun_mul (hasDerivAt_id' _).sin)
  rw [hder.deriv]
  ring

end StepResponseOfAnRcLine
